import Mathlib

/-!
# Tungsten growth and etching with WCl₆: net rate, site blocking and bulk pressure

Tungsten grows from WCl₆ and H₂ and is etched by WCl₆, at fixed temperature and hydrogen pressure. The WCl₆ partial pressure at the surface is p. At low coverage the net thickness rate is ga·p − gb·p², positive for growth, with growth coefficient ga and etching coefficient gb.

With site blocking, this rate is multiplied by the square of the vacant site fraction 1/(cv + Kc·p). Here Kc is the adsorption equilibrium constant of WCl₆, and cv is 1 plus the ratio of hydrogen-covered to vacant sites.

A gas film delivers WCl₆ at the rate Hs·(P₀ − p), written as a tungsten thickness rate, where P₀ is the bulk WCl₆ pressure and Hs the film coefficient. Growth uses one WCl₆ per tungsten atom added and etching two per atom removed, so in steady state Hs·(P₀ − p) = ga·p + 2·gb·p², with the low-coverage rates.
-/

open Real

namespace TungstenGrowthAndEtchingWithWcl

/-- The low-coverage net rate equals ga²/(4·gb) minus gb times the square of the difference between the surface pressure and ga/(2·gb). -/
theorem net_rate_eq_completed_square (ga gb p : ℝ) (hga : 0 < ga) (hgb : 0 < gb) (hp : 0 < p) :
    ga * p - gb * p ^ 2 = ga ^ 2 / (4 * gb) - gb * (p - ga / (2 * gb)) ^ 2 := by
  field_simp
  ring

/-- At the surface pressure ga/gb, the derivative of the low-coverage net rate with respect to pressure is −ga. -/
theorem net_rate_slope_at_crossover (ga gb : ℝ) (hga : 0 < ga) (hgb : 0 < gb) :
    deriv (fun p ↦ ga * p - gb * p ^ 2) (ga / gb) = -ga := by
  have hder : HasDerivAt (fun p ↦ ga * p - gb * p ^ 2) _ (ga / gb) :=
    ((hasDerivAt_id' _).const_mul ga).fun_sub (((hasDerivAt_id' _).fun_pow 2).const_mul gb)
  rw [hder.deriv]
  grind

/-- The derivative of the net rate with site blocking with respect to the surface pressure p is (ga·cv − (2·gb·cv + ga·Kc)·p)/(cv + Kc·p)³. -/
theorem deriv_net_rate_with_site_blocking (ga gb p Kc cv : ℝ) (hga : 0 < ga) (hgb : 0 < gb) (hp : 0 < p) (hKc : 0 < Kc)
    (hcv : 0 < cv) :
    deriv (fun p ↦ (ga * p - gb * p ^ 2) / (cv + Kc * p) ^ 2) p = (ga * cv - (2 * gb * cv + ga * Kc) * p) / (cv + Kc * p) ^ 3 := by
  have hder : HasDerivAt (fun p ↦ (ga * p - gb * p ^ 2) / (cv + Kc * p) ^ 2) _ p :=
    (((hasDerivAt_id' _).const_mul ga).fun_sub (((hasDerivAt_id' _).fun_pow 2).const_mul gb)).fun_div ((((hasDerivAt_id' _).const_mul Kc).const_add cv).fun_pow 2) (by positivity)
  rw [hder.deriv]
  field_simp
  ring

/-- The crossover pressure ga/gb divided by the optimum pressure with site blocking, ga·cv/(2·gb·cv + ga·Kc), equals 2 + Kc·(ga/gb)/cv. -/
theorem crossover_to_optimum_ratio_with_site_blocking (ga gb Kc cv : ℝ) (hga : 0 < ga) (hgb : 0 < gb) (hKc : 0 < Kc) (hcv : 0 < cv) :
    ga / gb / (ga * cv / (2 * gb * cv + ga * Kc)) = 2 + Kc * (ga / gb) / cv := by
  field_simp

/-- For the surface pressure ga/(2·gb), the optimum of the low-coverage rate, the steady-state bulk pressure is ga/(2·gb)·(1 + 2·ga/Hs). -/
theorem bulk_pressure_at_surface_optimum (ga gb Hs : ℝ) (hga : 0 < ga) (hgb : 0 < gb) (hHs : 0 < Hs) :
    ga / (2 * gb) + (ga * (ga / (2 * gb)) + 2 * gb * (ga / (2 * gb)) ^ 2) / Hs = ga / (2 * gb) * (1 + 2 * ga / Hs) := by
  field_simp
  ring

/-- For the surface pressure ga/gb, the crossover from growth to etching, the steady-state bulk pressure is ga/gb·(1 + 3·ga/Hs). -/
theorem bulk_pressure_at_surface_crossover (ga gb Hs : ℝ) (hga : 0 < ga) (hgb : 0 < gb) (hHs : 0 < Hs) :
    ga / gb + (ga * (ga / gb) + 2 * gb * (ga / gb) ^ 2) / Hs = ga / gb * (1 + 3 * ga / Hs) := by
  field_simp
  ring

end TungstenGrowthAndEtchingWithWcl
